import Mathlib

/-!
# Hydrogen passivation of silicon dangling bonds and its dissociation floor

Identical, independent sites at the Si(111)/oxide interface are either dangling bonds (Pb) or passivated (PbH). Hydrogen passivates Pb at the constant rate aa = k_f[H₂], PbH dissociates at the constant rate kk, and released H atoms do not react again. The unpassivated fraction f obeys df/dt = −aa·f + kk·(1 − f), with t the time.

fs is the initial fraction f(0), and sol is the value at t of the curve relaxing from fs towards the floor kk/(aa + kk).

For readings at times 0, τ, 2τ, fv is the floor, AA = f(0) − fv is the amplitude, and rr = exp(−(aa + kk)τ) is the decay factor per interval. The perturbations g0, g1, g2 of the three readings are multiplied by zero, so the readings are error-free: fv + AA, fv + AA·rr, fv + AA·rr².
-/

open Real

namespace HydrogenPassivationOfSiliconDanglingBonds

/-- For positive rates, initial fraction and time, the curve f(t) = kk/(aa + kk) + (fs − kk/(aa + kk))·exp(−(aa + kk)t) satisfies the rate equation df/dt = −aa·f + kk·(1 − f). -/
theorem relaxation_curve_satisfies_rate_equation (t aa kk fs sol : ℝ) (ht : 0 < t) (haa : 0 < aa) (hkk : 0 < kk) (hfs : 0 < fs)
    (esol : sol = kk / (aa + kk) + (fs - kk / (aa + kk)) * exp ((-(aa + kk)) * t)) :
    deriv (fun t ↦ kk / (aa + kk) + (fs - kk / (aa + kk)) * exp ((-(aa + kk)) * t)) t = (-aa) * sol + kk * (1 - sol) := by
  subst esol
  have hder : HasDerivAt (fun t ↦ kk / (aa + kk) + (fs - kk / (aa + kk)) * exp ((-(aa + kk)) * t)) _ t :=
    (((hasDerivAt_id' _).const_mul (-(aa + kk))).exp.const_mul (fs - kk / (aa + kk))).const_add (kk / (aa + kk))
  rw [hder.deriv]
  field_simp
  ring

/-- At t = 0 the relaxation curve equals the initial unpassivated fraction fs. -/
theorem relaxation_curve_starts_at_initial_fraction (aa kk fs : ℝ) (haa : 0 < aa) (hkk : 0 < kk) (hfs : 0 < fs) :
    kk / (aa + kk) + (fs - kk / (aa + kk)) * exp ((-(aa + kk)) * 0) = fs := by
  norm_num

/-- For the error-free readings y₀ = fv + AA, y₁ = fv + AA·rr and y₂ = fv + AA·rr², with fv, AA and rr positive, the quotient (y₀y₂ − y₁²)/(y₀ − 2y₁ + y₂) equals the floor fv, provided its denominator is non-zero. -/
theorem floor_from_three_equally_spaced_readings (AA g0 g1 g2 rr fv : ℝ) (hAA : 0 < AA) (hg0 : 0 < g0) (hg1 : 0 < g1) (hg2 : 0 < g2)
    (hrr : 0 < rr) (hfv : 0 < fv)
    (hne : fv + AA + 0 * g0 - 2 * (fv + AA * rr + 0 * g1) + (fv + AA * rr ^ 2 + 0 * g2) ≠ 0) :
    ((fv + AA + 0 * g0) * (fv + AA * rr ^ 2 + 0 * g2) - (fv + AA * rr + 0 * g1) ^ 2) / (fv + AA + 0 * g0 - 2 * (fv + AA * rr + 0 * g1) + (fv + AA * rr ^ 2 + 0 * g2)) = fv := by
  grind

end HydrogenPassivationOfSiliconDanglingBonds
